import Mathlib

/-!
# Growth and saturation of laser-induced E′ centres in a model of fused silica

Fused silica holds sP independent sites per unit volume, each a transparent precursor or an absorbing E′ centre; initially there are no centres. Light of intensity sI creates centres by two-photon absorption at rate sa·sI² per precursor. Each centre reverts by one-photon bleaching at rate sb·sI or thermal recovery at rate sk. The coefficients are constant, st is time, and Ds = sa·sI² + sb·sI + sk. Cs is the centre density under constant light.

The last two theorems concern pulse trains with duty cycle sd. There sI is the intensity within a pulse, and sk is the thermal recovery rate divided by sd. Neglecting changes within one period, the centre density Ct approaches its final value Cf with time constant 1/(sd·Ds); ysym is time in units of this constant. The local exponent d(ln Cf)/d(ln sI) is (sb·sI + 2·sk)/Ds.
-/

open Real

namespace GrowthAndSaturationOfLaserInduced

/-- Under constant light, the centre density Cs = (sP·sa·sI²/Ds)·(1 − exp(−Ds·st)) satisfies the rate equation: its time derivative equals the creation term sa·sI²·(sP − Cs) minus the bleaching and recovery term (sb·sI + sk)·Cs. -/
theorem growth_law_satisfies_rate_equation (sa sb sk sI sP st Ds Cs : ℝ) (hsa : 0 < sa) (hsb : 0 < sb) (hsk : 0 < sk) (hsI : 0 < sI)
    (hsP : 0 < sP) (hst : 0 < st) (eDs : Ds = sa * sI ^ 2 + sb * sI + sk)
    (eCs : Cs = sP * sa * sI ^ 2 / Ds * (1 - exp ((-Ds) * st))) :
    deriv (fun st ↦ sP * sa * sI ^ 2 / (sa * sI ^ 2 + sb * sI + sk) * (1 - exp ((-(sa * sI ^ 2 + sb * sI + sk)) * st))) st = sa * sI ^ 2 * (sP - Cs) - (sb * sI + sk) * Cs := by
  subst eCs eDs
  have hder : HasDerivAt (fun st ↦ sP * sa * sI ^ 2 / (sa * sI ^ 2 + sb * sI + sk) * (1 - exp ((-(sa * sI ^ 2 + sb * sI + sk)) * st))) _ st :=
    (((hasDerivAt_id' _).const_mul (-(sa * sI ^ 2 + sb * sI + sk))).exp.const_sub 1).const_mul (sP * sa * sI ^ 2 / (sa * sI ^ 2 + sb * sI + sk))
  rw [hder.deriv]
  field_simp
  ring

/-- The growth law for constant light gives a centre density of zero at time zero. -/
theorem growth_law_vanishes_at_time_zero (sa sb sk sI sP : ℝ) (hsa : 0 < sa) (hsb : 0 < sb) (hsk : 0 < sk) (hsI : 0 < sI)
    (hsP : 0 < sP) :
    sP * sa * sI ^ 2 / (sa * sI ^ 2 + sb * sI + sk) * (1 - exp ((-(sa * sI ^ 2 + sb * sI + sk)) * 0)) = 0 := by
  norm_num

/-- The derivative of the local exponent (sb·sI + 2·sk)/Ds with respect to the intensity sI is −(sa·sb·sI² + 4·sa·sk·sI + sb·sk)/Ds². -/
theorem local_exponent_derivative_in_intensity (sa sb sk sI Ds : ℝ) (hsa : 0 < sa) (hsb : 0 < sb) (hsk : 0 < sk) (hsI : 0 < sI)
    (eDs : Ds = sa * sI ^ 2 + sb * sI + sk) :
    deriv (fun sI ↦ (sb * sI + 2 * sk) / (sa * sI ^ 2 + sb * sI + sk)) sI = (-(sa * sb * sI ^ 2 + 4 * sa * sk * sI + sb * sk)) / Ds ^ 2 := by
  subst eDs
  have hder : HasDerivAt (fun sI ↦ (sb * sI + 2 * sk) / (sa * sI ^ 2 + sb * sI + sk)) _ sI :=
    (((hasDerivAt_id' _).const_mul sb).add_const (2 * sk)).fun_div (((((hasDerivAt_id' _).fun_pow 2).const_mul sa).fun_add ((hasDerivAt_id' _).const_mul sb)).add_const sk) (by positivity)
  rw [hder.deriv]
  ring

/-- With Cf = sP·sa·sI²/Ds and ysym = sd·Ds·st, the centre density Ct = Cf·(1 − exp(−ysym)) under a pulse train equals sP·sa·sI²·sd·st times the factor (1 − exp(−ysym))/ysym. -/
theorem pulse_train_density_eq_linear_growth_times_saturation_factor (sa sb sk sI sP st sd Ds Cf ysym Ct : ℝ) (hsa : 0 < sa) (hsb : 0 < sb) (hsk : 0 < sk)
    (hsI : 0 < sI) (hsP : 0 < sP) (hst : 0 < st) (hsd : 0 < sd)
    (eDs : Ds = sa * sI ^ 2 + sb * sI + sk) (eCf : Cf = sP * sa * sI ^ 2 / Ds)
    (eysym : ysym = sd * Ds * st) (eCt : Ct = Cf * (1 - exp (-ysym))) :
    Ct = sP * sa * sI ^ 2 * sd * st * (1 - exp (-ysym)) / ysym := by
  subst eCt eysym eCf eDs
  field_simp

end GrowthAndSaturationOfLaserInduced
